import Mathlib

/-!
# Homogeneous flow in a boiling microchannel: mixture density, kinetic term and wall friction

Saturated liquid enters a heated horizontal channel and boils in steady one-dimensional flow at mass flux G. Liquid and vapour are in equilibrium, have constant properties and share one velocity. The liquid has specific volume vl and the vapour vl + w, so w is the increase in specific volume on evaporation. The quality x is the vapour fraction of the mass flow rate. The mixture has specific volume v = vl + x·w and velocity G·v, and vapour occupies the fraction x·(vl + w)/v of the cross-section. The wall shear stress is f·G²·v/2, where f is a constant Fanning friction factor. A rectangular channel with side lengths a and b has wetted perimeter 2(a + b), cross-sectional area a·b and hydraulic diameter 2ab/(a + b). All variables in the theorems are positive.
-/

open Real

namespace HomogeneousFlowInABoilingMicrochannel

/-- The vapour density 1/(vl + w) and the liquid density 1/vl, weighted by the fractions of the cross-section that the two phases occupy, add up to the reciprocal of the mixture specific volume vl + x·w. -/
theorem mixture_density_eq_inverse_specific_volume (vl w x : ℝ) (hvl : 0 < vl) (hw : 0 < w) (hx : 0 < x) :
    x * (vl + w) / (vl + x * w) / (vl + w) + (1 - x * (vl + w) / (vl + x * w)) / vl = 1 / (vl + x * w) := by
  field_simp
  ring

/-- The squared specific volume of the mixture at quality x exceeds that of the liquid by x·w·(2·vl + x·w). -/
theorem mixture_minus_liquid_squared_specific_volume (vl w x : ℝ) (hvl : 0 < vl) (hw : 0 < w) (hx : 0 < x) :
    (vl + x * w) ^ 2 - vl ^ 2 = x * w * (2 * vl + x * w) := by
  ring

/-- For pure liquid in a rectangular channel, the wall shear stress f·G²·vl/2 times the ratio of wetted perimeter to cross-sectional area equals 2·f·G²·vl divided by the hydraulic diameter. -/
theorem liquid_friction_gradient_in_rectangular_channel (f G vl a b : ℝ) (hf : 0 < f) (hG : 0 < G) (hvl : 0 < vl) (ha : 0 < a) (hb : 0 < b) :
    f * G ^ 2 * vl / 2 * 2 * (a + b) / (a * b) = 2 * f * G ^ 2 * vl / (2 * a * b / (a + b)) := by
  field_simp

end HomogeneousFlowInABoilingMicrochannel
